import Mathlib

/-!
# Elastic binary collisions: energy, momentum and screened Coulomb scattering

A projectile of mass m1 and speed v0 collides elastically with a free target of mass m2 at rest; both are classical, nonrelativistic point particles. Vc and gr are the components, along one axis, of the centre-of-mass velocity and the relative velocity (projectile minus target). th is the centre-of-mass scattering angle.

In the screened Coulomb model the repulsive potential is κ(1/r − 1/a) at distances r < a and zero beyond, with κ = Z₁Z₂e²/(4πε₀) for nuclear charges Z₁e and Z₂e. Then ep = κ/(2aE_c), where E_c = μv0²/2 is the energy of relative motion and μ = m1·m2/(m1 + m2) is the reduced mass. s is the impact parameter divided by the range a, and y = s². For y < 1 the model gives sin²(th/2) = ep²(1 − y)/(ep² + (1 + 2ep)y); its integral over y determines the momentum-transfer cross section.
-/

open Real

namespace ElasticBinaryCollisionsEnergyMomentumAnd

/-- Along one axis, the kinetic energies of the projectile, with velocity Vc + m2·gr/(m1 + m2), and the target, with velocity Vc − m1·gr/(m1 + m2), add up to (m1 + m2)Vc²/2 + μ·gr²/2. -/
theorem kinetic_energy_splits_into_centre_of_mass_and_relative_parts (m1 m2 Vc gr : ℝ) (hm1 : 0 < m1) (hm2 : 0 < m2) :
    m1 * (Vc + m2 * gr / (m1 + m2)) ^ 2 / 2 + m2 * (Vc - m1 * gr / (m1 + m2)) ^ 2 / 2 = (m1 + m2) * Vc ^ 2 / 2 + m1 * m2 / (m1 + m2) * gr ^ 2 / 2 := by
  field_simp
  ring

/-- With final velocity components v0(m1 + m2 cos th)/(m1 + m2) for the projectile and m1·v0(1 − cos th)/(m1 + m2) for the target along the incident direction, the two momenta in that direction add up to the initial momentum m1·v0. -/
theorem final_longitudinal_momenta_sum_to_initial_momentum (m1 m2 v0 th : ℝ) (hm1 : 0 < m1) (hm2 : 0 < m2) (hv0 : 0 < v0) (hth : 0 < th) :
    m1 * v0 * (m1 + m2 * cos th) / (m1 + m2) + m2 * m1 * v0 * (1 - cos th) / (m1 + m2) = m1 * v0 := by
  field_simp
  ring

/-- The quantity D² = ep² + (1 + 2ep)s², which appears in the screened Coulomb deflection angle, satisfies D² − (s² + ep)² = s²(1 − s²). -/
theorem screened_coulomb_deflection_algebraic_identity (ep s : ℝ) (hep : 0 < ep) (hs : 0 < s) :
    ep ^ 2 + (1 + 2 * ep) * s ^ 2 - (s ^ 2 + ep) ^ 2 = s ^ 2 * (1 - s ^ 2) := by
  ring

/-- For ep > 0 and y > 0, with B = 1 + 2ep, the derivative with respect to y of [((1 + ep)²/B) ln(1 + By/ep²) − y]/B is (1 − y)/(ep² + By). For y < 1 this is, up to a constant factor, the integrand of the momentum-transfer cross section in the screened Coulomb model. -/
theorem antiderivative_of_momentum_transfer_integrand (ep y : ℝ) (hep : 0 < ep) (hy : 0 < y) :
    deriv (fun y ↦ ((1 + ep) ^ 2 / (1 + 2 * ep) * log (1 + (1 + 2 * ep) * y / ep ^ 2) - y) / (1 + 2 * ep)) y = (1 - y) / (ep ^ 2 + (1 + 2 * ep) * y) := by
  have hder : HasDerivAt (fun y ↦ ((1 + ep) ^ 2 / (1 + 2 * ep) * log (1 + (1 + 2 * ep) * y / ep ^ 2) - y) / (1 + 2 * ep)) _ y :=
    (((((((hasDerivAt_id' _).const_mul (1 + 2 * ep)).div_const (ep ^ 2)).const_add 1).log (by positivity)).const_mul ((1 + ep) ^ 2 / (1 + 2 * ep))).fun_sub (hasDerivAt_id' _)).div_const (1 + 2 * ep)
  rw [hder.deriv]
  field_simp
  ring

end ElasticBinaryCollisionsEnergyMomentumAnd
